import Mathlib

/-!
# Pressure, chemical potential and calibration errors of a gated two-dimensional Hartree–Fock electron gas

A gated two-dimensional electron gas is treated in Hartree–Fock theory at zero temperature. With density n (nn) and energy per electron ε, its pressure is n²·dε/dn and its chemical potential d(nε)/dn.

In the pressure theorem, av·nn is the kinetic and −bv·√nn the exchange energy per electron. Elsewhere these energies are av·xs²/2 and −2·bv·xs/3, where xs = √(n/nᵣ) and nᵣ is a reference density.

Gate voltages times the elementary charge e, minus the capacitor term gv·xs² (gv = e²nᵣ/C, C the capacitance per area), are fitted by a constant plus av·xs² − bv·xs. If the true densities are 1+et times the listed ones and the true capacitor term is 1+ze times the subtracted one, the fit returns (1+et)·av + ze·gv for av and √(1+et)·bv for bv. Z ∝ av^jj·bv^ll is an inferred quantity, such as the effective mass or permittivity.
-/

open Real

namespace PressureChemicalPotentialAndCalibrationErrors

/-- For the energy per electron ε = av·nn − bv·√nn, the pressure n²·dε/dn equals the density times the sum of the kinetic energy and half the exchange energy per electron. -/
theorem pressure_eq_density_mul_kinetic_add_half_exchange (nn av bv : ℝ) (hnn : 0 < nn) (hav : 0 < av) (hbv : 0 < bv) :
    nn ^ 2 * deriv (fun nn ↦ av * nn - bv * √nn) nn = nn * (av * nn - bv * √nn / 2) := by
  have hder : HasDerivAt (fun nn ↦ av * nn - bv * √nn) _ nn :=
    ((hasDerivAt_id' _).const_mul av).fun_sub (((hasDerivAt_id' _).sqrt (by positivity)).const_mul bv)
  rw [hder.deriv]
  grind

/-- For ε = av·xs²/2 − 2·bv·xs/3, the derivative of xs²·ε with respect to xs, divided by 2·xs, equals av·xs² − bv·xs. This is the chemical potential d(nε)/dn written in terms of xs. -/
theorem chemical_potential_quadratic_in_sqrt_density (av bv xs : ℝ) (hav : 0 < av) (hbv : 0 < bv) (hxs : 0 < xs) :
    deriv (fun xs ↦ xs ^ 2 * (av * xs ^ 2 / 2 - 2 * bv * xs / 3)) xs / (2 * xs) = av * xs ^ 2 - bv * xs := by
  have hder : HasDerivAt (fun xs ↦ xs ^ 2 * (av * xs ^ 2 / 2 - 2 * bv * xs / 3)) _ xs :=
    ((hasDerivAt_id' _).fun_pow 2).fun_mul (((((hasDerivAt_id' _).fun_pow 2).const_mul av).div_const 2).fun_sub (((hasDerivAt_id' _).const_mul (2 * bv)).div_const 3))
  rw [hder.deriv]
  field_simp
  ring

/-- With no error in the capacitor term, the derivative of the logarithm of the fitted Z with respect to the density-scale error et, at et = 0, is jj + ll/2. -/
theorem log_sensitivity_to_density_scale_error (av bv gv jj ll : ℝ) (hav : 0 < av) (hbv : 0 < bv) (hgv : 0 < gv) :
    deriv (fun et ↦ jj * log ((1 + et) * av + 0 * gv) + ll * log (√(1 + et) * bv)) 0 = jj + ll / 2 := by
  have hder : HasDerivAt (fun et ↦ jj * log ((1 + et) * av + 0 * gv) + ll * log (√(1 + et) * bv)) _ 0 :=
    ((((((hasDerivAt_id' _).const_add 1).mul_const av).add_const (0 * gv)).log (by positivity)).const_mul jj).fun_add ((((((hasDerivAt_id' _).const_add 1).sqrt (by positivity)).mul_const bv).log (by positivity)).const_mul ll)
  rw [hder.deriv]
  field_simp
  ring

/-- With no error in the density scale, the derivative of the logarithm of the fitted Z with respect to the capacitor-term error ze, at ze = 0, is jj·gv/av. -/
theorem log_sensitivity_to_capacitor_term_error (av bv gv jj ll : ℝ) (hav : 0 < av) (hbv : 0 < bv) (hgv : 0 < gv) :
    deriv (fun ze ↦ jj * log ((1 + 0) * av + ze * gv) + ll * log (√(1 + 0) * bv)) 0 = jj * gv / av := by
  have hder : HasDerivAt (fun ze ↦ jj * log ((1 + 0) * av + ze * gv) + ll * log (√(1 + 0) * bv)) _ 0 :=
    (((((hasDerivAt_id' _).mul_const gv).const_add ((1 + 0) * av)).log (by positivity)).const_mul jj).add_const (ll * log (√(1 + 0) * bv))
  rw [hder.deriv]
  ring

end PressureChemicalPotentialAndCalibrationErrors
